import Mathlib

/-!
# Euler resummation of the rotational energy series

The rotational energy E, measured from x = 0, is a power series in x = J(J+1) (linear rotor) or x = K² (K ladder of a symmetric top). E is assumed analytic except on the real half-line x ≤ −1/al, where al > 0, with a true singularity at x = −1/al. Euler resummation re-expands E in z = x/(1 + a·x), with a chosen constant a > 0; the inverse map is x = z/(1 − a·z).

In a bending model of the CH₂ K ladder, x = K² and E = ω√g·(√(1 + x/g) − 1). Here ω is the bending wavenumber, and g is the dimensionless strength of the barrier term (ω/2)·g/ρ² against linearity, with ρ the dimensionless bending amplitude. In this model al = 1/g, and choosing a = 1/(2g) gives the scaled Euler variable w = a·z = x/(2g + x).
-/

open Real

namespace EulerResummationOfTheRotationalEnergy

/-- For a ≠ al, the Euler map sends the singular point x = −1/al to z = −1/(al − a). -/
theorem euler_map_of_singular_point (a al : ℝ) (ha : 0 < a) (hal : 0 < al) (hne : 1 + a * ((-1) / al) ≠ 0)
    (hne1 : al - a ≠ 0) :
    (-1) / al / (1 + a * ((-1) / al)) = (-1) / (al - a) := by
  grind

/-- For al ≠ a and al ≠ 2a, the inverse Euler map sends z = 1/(al − a), the negative of the singular point's image, to x = 1/(al − 2a). -/
theorem inverse_euler_map_of_reflected_singular_point (a al : ℝ) (ha : 0 < a) (hal : 0 < al) (hne : 1 - a * (1 / (al - a)) ≠ 0)
    (hne1 : al - a ≠ 0) (hne2 : al - 2 * a ≠ 0) :
    1 / (al - a) / (1 - a * (1 / (al - a))) = 1 / (al - 2 * a) := by
  field_simp
  ring

/-- For positive x and g, the square root √(1 + x/g) in the model's K ladder energy equals √((1 + w)/(1 − w)), where w = x/(2g + x). -/
theorem k_ladder_square_root_in_euler_variable (x g : ℝ) (hx : 0 < x) (hg : 0 < g) (hne : 1 - x / (2 * g + x) ≠ 0) :
    √(1 + x / g) = √((1 + x / (2 * g + x)) / (1 - x / (2 * g + x))) := by
  field_simp
  ring

end EulerResummationOfTheRotationalEnergy
